import Mathlib

/-!
# Counting product states for the prior distribution of an atom and a diatomic molecule

For the reaction X + YZ → XY + Z, the prior distribution gives equal probability to every product state at the available energy E. XY is a rigid rotor and harmonic oscillator, and Z is structureless. Their relative motion is free, nonrelativistic and quantised in a large periodic cube of side L. Here mu is the reduced mass of XY and Z, En is their relative translational energy, and hb is the reduced Planck constant. The rotational level with quantum number j has 2j+1 states and energy Bj(j+1), where B is the rotational constant. In passing to the continuum, this level is assigned the energy interval from Bj² to B(j+1)². When the vibrational quantum and B are small compared with E, the translational fraction x = En/E has the probability density (15/4)√x(1−x), which is taken as given here.
-/

open Real

namespace CountingProductStatesForThePrior

/-- The volume of the wave-vector sphere of radius √(2·mu·En)/hb, divided by the volume (2π/L)³ per state, equals L³(2·mu·En)^(3/2)/(6π²·hb³) for positive mu, En, hb and L. -/
theorem translational_state_count_from_wave_vector_sphere (mu En hb L : ℝ) (hmu : 0 < mu) (hEn : 0 < En) (hhb : 0 < hb) (hL : 0 < L) :
    4 * π / 3 * (√(2 * mu * En) / hb) ^ 3 / (2 * π / L) ^ 3 = L ^ 3 * (√(2 * mu * En)) ^ 3 / (6 * π ^ 2 * hb ^ 3) := by
  field_simp
  ring

/-- The width (j+1)² − j² of the energy interval assigned to rotational level j, in units of B, equals the level's degeneracy 2j+1. -/
theorem rotational_interval_width_eq_degeneracy (j : ℝ) :
    (j + 1) ^ 2 - j ^ 2 = 2 * j + 1 := by
  ring

/-- For x > 0, the expression (15/4)√x(1−x) for the prior density of the translational fraction has the derivative (15/8)(1−3x)/√x with respect to x. -/
theorem deriv_translational_fraction_density (x : ℝ) (hx : 0 < x) :
    deriv (fun x ↦ 15 / 4 * √x * (1 - x)) x = 15 / 8 * (1 - 3 * x) / √x := by
  have hder : HasDerivAt (fun x ↦ 15 / 4 * √x * (1 - x)) _ x :=
    (((hasDerivAt_id' _).sqrt (by positivity)).const_mul (15 / 4)).fun_mul ((hasDerivAt_id' _).const_sub 1)
  rw [hder.deriv]
  field_simp
  rw [Real.sq_sqrt (by positivity)]
  ring

end CountingProductStatesForThePrior
